import Mathlib

/-!
# Flow and diffusion of a dilute vapour in a transpiration capillary

A carrier gas saturated with the vapour of a solid leaves through a capillary of length Ll. The gas velocity u is uniform and points towards the exit, and Dd is the diffusivity of the vapour in the carrier gas. The vapour is dilute, does not interact with the wall and is in a steady state. Its molar concentration is c0 at the entrance and zero at the far end; prof is its concentration at the distance x from the entrance.

In a description by single molecules, a vapour molecule hops between positions a distance dl apart, at the rate af towards the exit and ab towards the entrance.

The dimensionless flow is w = u·Ll/Dd. The molar rate of vapour leaving the capillary, in units of Dd·c0/Ll times the cross section, is w/(1 − exp(−w)).
-/

open Real

namespace FlowAndDiffusionOfADilute

/-- For the concentration profile prof, the flow term minus Dd times the concentration gradient equals c0·u/(1 − exp(−u·Ll/Dd)). This flux density does not depend on the position x. -/
theorem flux_density_of_profile_is_uniform (x u Dd Ll c0 prof : ℝ) (hx : 0 < x) (hu : 0 < u) (hDd : 0 < Dd) (hLl : 0 < Ll)
    (hc0 : 0 < c0) (hne : 1 - exp ((-u) * Ll / Dd) ≠ 0)
    (eprof : prof = c0 * (1 - exp ((-u) * (Ll - x) / Dd)) / (1 - exp ((-u) * Ll / Dd))) :
    u * prof - Dd * deriv (fun x ↦ c0 * (1 - exp ((-u) * (Ll - x) / Dd)) / (1 - exp ((-u) * Ll / Dd))) x = c0 * u / (1 - exp ((-u) * Ll / Dd)) := by
  subst eprof
  have hder : HasDerivAt (fun x ↦ c0 * (1 - exp ((-u) * (Ll - x) / Dd)) / (1 - exp ((-u) * Ll / Dd))) _ x :=
    ((((((hasDerivAt_id' _).const_sub Ll).const_mul (-u)).div_const Dd).exp.const_sub 1).const_mul c0).div_const (1 - exp ((-u) * Ll / Dd))
  rw [hder.deriv]
  field_simp
  ring

/-- At the capillary entrance, the concentration profile takes the value c0. -/
theorem profile_at_entrance_eq_c0 (u Dd Ll c0 : ℝ) (hu : 0 < u) (hDd : 0 < Dd) (hLl : 0 < Ll) (hc0 : 0 < c0)
    (hne : 1 - exp ((-u) * Ll / Dd) ≠ 0) :
    c0 * (1 - exp ((-u) * (Ll - 0) / Dd)) / (1 - exp ((-u) * Ll / Dd)) = c0 := by
  grind

/-- At the far end of the capillary, the concentration profile is zero. -/
theorem profile_at_far_end_eq_zero (u Dd Ll c0 : ℝ) (hu : 0 < u) (hDd : 0 < Dd) (hLl : 0 < Ll) (hc0 : 0 < c0)
    (hne : 1 - exp ((-u) * Ll / Dd) ≠ 0) :
    c0 * (1 - exp ((-u) * (Ll - Ll) / Dd)) / (1 - exp ((-u) * Ll / Dd)) = 0 := by
  norm_num

/-- With the hop rates af = Dd/dl² + u/(2·dl) and ab = Dd/dl² − u/(2·dl), the mean displacement rate (af − ab)·dl equals the gas velocity u. -/
theorem hop_rates_give_drift_velocity (u Dd dl ab af : ℝ) (hu : 0 < u) (hDd : 0 < Dd) (hdl : 0 < dl)
    (eab : ab = Dd / dl ^ 2 - u / (2 * dl)) (eaf : af = Dd / dl ^ 2 + u / (2 * dl)) :
    (af - ab) * dl = u := by
  subst eaf eab
  field_simp
  ring

/-- With the same hop rates, the growth rate (af + ab)·dl² of the displacement variance equals twice the diffusivity. -/
theorem hop_rates_give_variance_growth (u Dd dl ab af : ℝ) (hu : 0 < u) (hDd : 0 < Dd) (hdl : 0 < dl)
    (eab : ab = Dd / dl ^ 2 - u / (2 * dl)) (eaf : af = Dd / dl ^ 2 + u / (2 * dl)) :
    (af + ab) * dl ^ 2 = 2 * Dd := by
  subst eaf eab
  field_simp
  ring

/-- The derivative of the dimensionless molar rate w/(1 − exp(−w)) with respect to the dimensionless flow w is (1 − exp(−w) − w·exp(−w))/(1 − exp(−w))². -/
theorem deriv_of_dimensionless_molar_rate (w : ℝ) (hw : 0 < w) (hne : 1 - exp (-w) ≠ 0) (hne1 : (1 - exp (-w)) ^ 2 ≠ 0) :
    deriv (fun w ↦ w / (1 - exp (-w))) w = (1 - exp (-w) - w * exp (-w)) / (1 - exp (-w)) ^ 2 := by
  have hder : HasDerivAt (fun w ↦ w / (1 - exp (-w))) _ w :=
    (hasDerivAt_id' _).fun_div ((hasDerivAt_id' _).fun_neg.exp.const_sub 1) hne
  rw [hder.deriv]
  ring

end FlowAndDiffusionOfADilute
